import Mathlib

/-!
# Conductor loss of a coaxial via and the ratio of its surface resistances

A coaxial via has a round metal core of radius a, a concentric shield of inner radius b and a nonmagnetic filling. It carries the TEM mode. Both metals are many skin depths thick, and losses are kept to first order. The conductor part of the attenuation constant is then α = g·(x + k)/ln x. Here x = b/a is the radius ratio, k = R_b/R_a is the surface resistance of the shield divided by that of the core, and g = R_a/(2ηb), with η the wave impedance of the filling.

Two vias with the same b and the same materials have the radius ratios p and q. Their products α·ln x are y₁ = g·(p + k) and y₂ = g·(q + k). The variables u and v stand for y₁ and y₂ where these are varied.
-/

open Real

namespace ConductorLossOfACoaxialVia

/-- The derivative of α/g = (x + k)/ln x with respect to the radius ratio x, at fixed k, is (ln x − 1 − k/x)/(ln x)². -/
theorem deriv_conductor_attenuation_radius_ratio (x k : ℝ) (hx : 0 < x) (hk : 0 < k) (hne : log x ≠ 0) (hne1 : (log x) ^ 2 ≠ 0) :
    deriv (fun x ↦ (x + k) / log x) x = (log x - 1 - k / x) / (log x) ^ 2 := by
  have hder : HasDerivAt (fun x ↦ (x + k) / log x) _ x :=
    ((hasDerivAt_id' _).add_const k).fun_div ((hasDerivAt_id' _).log (by positivity)) hne
  rw [hder.deriv]
  field_simp
  ring

/-- For the model values y₁ and y₂ of two vias, the expression (q·y₁ − p·y₂)/(y₂ − y₁) equals the ratio k of the surface resistances. -/
theorem resistance_ratio_from_two_vias (k p q g : ℝ) (hk : 0 < k) (hp : 0 < p) (hq : 0 < q) (hg : 0 < g)
    (hne : g * (q + k) - g * (p + k) ≠ 0) :
    (q * g * (p + k) - p * g * (q + k)) / (g * (q + k) - g * (p + k)) = k := by
  grind

/-- The derivative of the inferred resistance ratio with respect to y₁ at fixed y₂, multiplied by y₁, is (p + k)(q + k)/(q − p) at the model values. -/
theorem resistance_ratio_sensitivity_first_via (k p q g : ℝ) (hk : 0 < k) (hp : 0 < p) (hq : 0 < q) (hg : 0 < g)
    (hne : g * (q + k) - g * (p + k) ≠ 0) (hne1 : q - p ≠ 0) :
    g * (p + k) * deriv (fun u ↦ (q * u - p * (g * (q + k))) / (g * (q + k) - u)) (g * (p + k)) = (p + k) * (q + k) / (q - p) := by
  have hder : HasDerivAt (fun u ↦ (q * u - p * (g * (q + k))) / (g * (q + k) - u)) _ (g * (p + k)) :=
    (((hasDerivAt_id' _).const_mul q).sub_const (p * (g * (q + k)))).fun_div ((hasDerivAt_id' _).const_sub (g * (q + k))) (by positivity)
  rw [hder.deriv]
  grind

/-- The derivative of the inferred resistance ratio with respect to y₂ at fixed y₁, multiplied by y₂, is −(p + k)(q + k)/(q − p) at the model values. -/
theorem resistance_ratio_sensitivity_second_via (k p q g : ℝ) (hk : 0 < k) (hp : 0 < p) (hq : 0 < q) (hg : 0 < g)
    (hne : g * (q + k) - g * (p + k) ≠ 0) (hne1 : q - p ≠ 0) :
    g * (q + k) * deriv (fun v ↦ (q * (g * (p + k)) - p * v) / (v - g * (p + k))) (g * (q + k)) = (-(p + k)) * (q + k) / (q - p) := by
  have hder : HasDerivAt (fun v ↦ (q * (g * (p + k)) - p * v) / (v - g * (p + k))) _ (g * (q + k)) :=
    (((hasDerivAt_id' _).const_mul p).const_sub (q * (g * (p + k)))).fun_div ((hasDerivAt_id' _).sub_const (g * (p + k))) (by positivity)
  rw [hder.deriv]
  grind

end ConductorLossOfACoaxialVia
